import Mathlib

/-!
# Static COHSEX self-energy of the electron gas with Thomas–Fermi screening

The static Coulomb-hole plus screened-exchange (COHSEX) self-energy of an unpolarised electron gas at zero temperature is the GW self-energy in the static approximation, here with Thomas–Fermi interaction 4πe²/(q² + kap²). The wave-number transfer is q, the Thomas–Fermi wave number kap, and the bare interaction vv. Bw is the spectral weight of the dynamically screened interaction at excitation energy Om, ff the intermediate state's occupation, and Dl the self-energy's energy argument minus that state's energy. The electron's wave number, the intermediate state's wave number and kap, divided by the Fermi wave number k_F, are x, y and lam. The screened exchange is −(e²k_F/π)·Sf when calculated in momentum space and −(e²k_F/π)·2Jf/x in real space, where Sf and Jf are closed forms of the respective integrals, taken as given. They contain the logarithm Lg and the arctangent sum At, defined in the hypotheses.
-/

open Real

namespace StaticCohsexSelfEnergyOfThe

/-- For a single excitation energy Om, the integrand of the GW self-energy splits into a screened-exchange term, −ff times the screened interaction at energy Dl, and the Coulomb-hole term Bw/(Dl − Om). -/
theorem gw_integrand_eq_screened_exchange_add_coulomb_hole (Om Dl vv Bw ff : ℝ) (hOm : 0 < Om) (hDl : 0 < Dl) (hvv : 0 < vv) (hBw : 0 < Bw)
    (hff : 0 < ff) (hne : Dl - Om ≠ 0) :
    (-ff) * vv + Bw * (ff / (Dl + Om) + (1 - ff) / (Dl - Om)) = (-ff) * (vv + Bw * (1 / (Dl - Om) - 1 / (Dl + Om))) + Bw / (Dl - Om) := by
  ring

/-- At Dl = 0, the Coulomb-hole term of an excitation of energy Om is half of that excitation's contribution to the induced part of the screened interaction. -/
theorem static_coulomb_hole_integrand_eq_half_induced_interaction (Om Bw : ℝ) (hOm : 0 < Om) (hBw : 0 < Bw) (hne : 0 - Om ≠ 0) (hne1 : 0 + Om ≠ 0) :
    Bw / (0 - Om) = Bw * (1 / (0 - Om) - 1 / (0 + Om)) / 2 := by
  ring

/-- With e² = 1, half the difference between the Thomas–Fermi and the bare interaction, multiplied by the radial measure 4πq²/(2π)³, equals −kap²/(π(q² + kap²)). -/
theorem thomas_fermi_coulomb_hole_radial_integrand (q kap : ℝ) (hq : 0 < q) (hkap : 0 < kap) :
    1 / 2 * 4 * π * q ^ 2 / (2 * π) ^ 3 * (4 * π / (q ^ 2 + kap ^ 2) - 4 * π / q ^ 2) = (-kap ^ 2) / (π * (q ^ 2 + kap ^ 2)) := by
  field_simp
  ring

/-- Let ℓ(y) = ln[((y + x)² + lam²)/((y − x)² + lam²)] be the logarithm in the screened-exchange integral over y. The product of (y² − x² + lam²)/2 and dℓ/dy, which arises on integrating by parts, equals −2x plus two Lorentzians in y centred at −x and x. -/
theorem screened_exchange_by_parts_integrand_eq_partial_fractions (x y lam : ℝ) (hx : 0 < x) (hy : 0 < y) (hlam : 0 < lam)
    (hne : (y - x) ^ 2 + lam ^ 2 ≠ 0) :
    (y ^ 2 - x ^ 2 + lam ^ 2) / 2 * deriv (fun y ↦ log (((y + x) ^ 2 + lam ^ 2) / ((y - x) ^ 2 + lam ^ 2))) y = (-2) * x + 2 * x * lam ^ 2 * (1 / ((y + x) ^ 2 + lam ^ 2) + 1 / ((y - x) ^ 2 + lam ^ 2)) := by
  have hder : HasDerivAt (fun y ↦ log (((y + x) ^ 2 + lam ^ 2) / ((y - x) ^ 2 + lam ^ 2))) _ y :=
    (((((hasDerivAt_id' _).add_const x).fun_pow 2).add_const (lam ^ 2)).fun_div ((((hasDerivAt_id' _).sub_const x).fun_pow 2).add_const (lam ^ 2)) hne).log (by positivity)
  rw [hder.deriv]
  field_simp
  ring

/-- The closed forms for the screened exchange from the real-space and the momentum-space calculation agree: 2Jf/x = Sf. -/
theorem real_space_and_momentum_space_closed_forms_agree (x lam At Lg Jf Sf : ℝ) (hx : 0 < x) (hlam : 0 < lam) (hne : (1 - x) ^ 2 + lam ^ 2 ≠ 0)
    (eAt : At = arctan ((1 + x) / lam) + arctan ((1 - x) / lam))
    (eLg : Lg = log (((1 + x) ^ 2 + lam ^ 2) / ((1 - x) ^ 2 + lam ^ 2)))
    (eJf : Jf = x / 2 + (1 - x ^ 2 + lam ^ 2) * Lg / 8 - x * lam * At / 2)
    (eSf : Sf = 1 + (1 - x ^ 2 + lam ^ 2) * Lg / (4 * x) - lam * At) :
    2 * Jf / x = Sf := by
  subst eSf eJf eLg eAt
  field_simp
  ring

end StaticCohsexSelfEnergyOfThe
